import Mathlib

/-!
# Floating indium on a growing InGaAs film: two-state kinetics and a telescoping survival law

Indium floats on an InGaAs film growing by one monolayer per cycle. In a two-state model, each mobile indium atom starts a cycle in the layer state and hops independently to the floating state at rate us and back at rate ds. Its probability p of floating at time ts within the cycle obeys dp/dts = us·(1−p) − ds·p, with p(0) = 0.

Let Pⱼ be the probability that an atom floats at the end of the j-th cycle counted from its delivery. With x monolayers of indium supplied per cycle to an initially indium-free surface, the floating amount after n cycles is x·(P₁+…+Pₙ). As an alternative to the two-state model, take the survival law Pⱼ = Ls(Ls+1)/[(j+Ls)(j+Ls+1)], where Ls is the sum of all Pⱼ. The theorems treat j and n as positive real numbers.
-/

open Real

namespace FloatingIndiumOnAGrowingIngaas

/-- For positive hopping rates and positive time, the floating probability p = us/(us+ds)·[1 − exp(−(us+ds)·ts)] satisfies the rate equation dp/dts = us·(1−p) − ds·p. -/
theorem floating_probability_satisfies_rate_equation (us ds ts : ℝ) (hus : 0 < us) (hds : 0 < ds) (hts : 0 < ts) :
    deriv (fun ts ↦ us / (us + ds) * (1 - exp ((-(us + ds)) * ts))) ts = us * (1 - us / (us + ds) * (1 - exp ((-(us + ds)) * ts))) - ds * us / (us + ds) * (1 - exp ((-(us + ds)) * ts)) := by
  have hder : HasDerivAt (fun ts ↦ us / (us + ds) * (1 - exp ((-(us + ds)) * ts))) _ ts :=
    (((hasDerivAt_id' _).const_mul (-(us + ds))).exp.const_sub 1).const_mul (us / (us + ds))
  rw [hder.deriv]
  field_simp
  ring

/-- The floating probability p = us/(us+ds)·[1 − exp(−(us+ds)·ts)] is zero at the start of the cycle, ts = 0. -/
theorem floating_probability_zero_at_cycle_start (us ds : ℝ) (hus : 0 < us) (hds : 0 < ds) :
    us / (us + ds) * (1 - exp ((-(us + ds)) * 0)) = 0 := by
  norm_num

/-- For positive Ls and j, the survival probability Pⱼ = Ls(Ls+1)/[(j+Ls)(j+Ls+1)] equals Ls(Ls+1) times the difference 1/(j+Ls) − 1/(j+Ls+1). -/
theorem survival_law_partial_fractions (Ls j : ℝ) (hLs : 0 < Ls) (hj : 0 < j) :
    Ls * (Ls + 1) / ((j + Ls) * (j + Ls + 1)) = Ls * (Ls + 1) * (1 / (j + Ls) - 1 / (j + Ls + 1)) := by
  field_simp
  ring

/-- For positive Ls and n, the closed form Ls·n/(n+Ls+1) for the floating amount divided by x increases from n−1 to n by the survival probability Pₙ = Ls(Ls+1)/[(n+Ls)(n+Ls+1)]. -/
theorem floating_amount_increment_eq_survival_probability (Ls n : ℝ) (hLs : 0 < Ls) (hn : 0 < n) :
    Ls * n / (n + Ls + 1) - Ls * (n - 1) / (n + Ls) = Ls * (Ls + 1) / ((n + Ls) * (n + Ls + 1)) := by
  field_simp
  ring

end FloatingIndiumOnAGrowingIngaas
